import Mathlib

/-!
# Second-order loss of surface OH in alumina atomic layer deposition

In atomic layer deposition of alumina from trimethylaluminium (TMA) and water, surface OH groups are assumed to recombine in pairs during the purge after the water pulse, and the water formed is removed. Cs is the OH coverage at the start of the purge, Ts the purge time, and Ks the rate constant, defined by a loss rate of OH groups equal to Ks times the coverage squared.

In the next TMA pulse, each TMA molecule brings three methyl groups. Each remaining OH group removes one as methane, and uptake stops at a fixed methyl coverage Ms. The aluminium uptake per area is thus one third of the sum of OH coverage and Ms.

For a purge clock that starts late, oo1 is the time recombination has already run at clock zero, xx the clock time, aa one third of the OH coverage at the true start of recombination, and gg the rate constant times that coverage.
-/

open Real

namespace SecondOrderLossOfSurfaceOh

/-- The OH coverage Cs / (1 + Ks·Cs·Ts) has a derivative with respect to purge time equal to −Ks times the square of the coverage. -/
theorem oh_coverage_satisfies_second_order_rate_law (Cs Ks Ts : ℝ) (hCs : 0 < Cs) (hKs : 0 < Ks) (hTs : 0 < Ts) :
    deriv (fun Ts ↦ Cs / (1 + Ks * Cs * Ts)) Ts = (-Ks) * (Cs / (1 + Ks * Cs * Ts)) ^ 2 := by
  have hder : HasDerivAt (fun Ts ↦ Cs / (1 + Ks * Cs * Ts)) _ Ts :=
    (hasDerivAt_const _ Cs).fun_div (((hasDerivAt_id' _).const_mul (Ks * Cs)).const_add 1) (by positivity)
  rw [hder.deriv]
  field_simp
  ring

/-- The aluminium uptake without a purge minus the uptake after a purge of length Ts is (Cs/3)·Ks·Cs·Ts / (1 + Ks·Cs·Ts), which does not contain the methyl limit Ms. -/
theorem aluminium_uptake_lost_to_purge (Cs Ks Ts Ms : ℝ) (hCs : 0 < Cs) (hKs : 0 < Ks) (hTs : 0 < Ts) (hMs : 0 < Ms) :
    (Cs + Ms) / 3 - (Cs / (1 + Ks * Cs * Ts) + Ms) / 3 = Cs / 3 * Ks * Cs * Ts / (1 + Ks * Cs * Ts) := by
  field_simp
  ring

/-- If recombination starts a time oo1 before the purge clock, the OH-dependent part of the uptake has the same form in the clock time xx, with aa and gg both divided by 1 + gg·oo1. -/
theorem late_purge_clock_rescales_amplitude_and_rate (aa gg xx oo1 : ℝ) (haa : 0 < aa) (hgg : 0 < gg) (hxx : 0 < xx) (hoo1 : 0 < oo1) :
    aa / (1 + gg * (xx + oo1)) = aa / (1 + gg * oo1) / (1 + gg / (1 + gg * oo1) * xx) := by
  field_simp
  ring

end SecondOrderLossOfSurfaceOh
